import Mathlib

/-!
# Zone-centre phonon in graphene: the response logarithm and pseudospin precession

A zone-centre phonon of amplitude Q in graphene couples with strength D to independent electrons in ideal cones: H = p·σ, p = (ħv·kx + DQ, ħv·ky, 0), with band velocity v, wave vector k and bands ±|p|. F is the bands' occupation difference.

In the first theorem, x is the band energy |p| and y the phonon energy, taken real. The frequency-dependent response integrates F·y²/(y² − 4x²) over x.

In the second, the pseudospin s precesses as ds/dt = (2/ħ) p × s, and Q ∝ exp(lam·t/ħ). Here px, py are components of p, and rr = |p|. The first-order deviation of s from equilibrium, per unit DQ, has radial component sr, azimuthal component sth and Cartesian components dsx, dsy, dsz. Their expressions are hypotheses, written for F = tanh(rr): zero chemical potential, energies in units of 2k_BT.
-/

open Real

namespace ZoneCentrePhononInGrapheneThe

/-- For positive band energy x and phonon energy y with 2x ≠ y, the derivative of (y/4) ln|(2x + y)/(2x − y)| with respect to x is the interband factor y²/(y² − 4x²). -/
theorem interband_integrand_has_log_antiderivative (x y : ℝ) (hx : 0 < x) (hy : 0 < y) (hne : 2 * x - y ≠ 0) (hne1 : y ^ 2 - 4 * x ^ 2 ≠ 0) :
    deriv (fun x ↦ y / 4 * log ((2 * x + y) / (2 * x - y))) x = y ^ 2 / (y ^ 2 - 4 * x ^ 2) := by
  have hder : HasDerivAt (fun x ↦ y / 4 * log ((2 * x + y) / (2 * x - y))) _ x :=
    (((((hasDerivAt_id' _).const_mul 2).add_const y).fun_div (((hasDerivAt_id' _).const_mul 2).sub_const y) hne).log (by positivity)).const_mul (y / 4)
  rw [hder.deriv]
  field_simp
  ring

/-- For positive px, py and lam, the pseudospin deviation with the given radial and azimuthal components and with dsz = 2·rr·sth/lam satisfies the component of the precession equation normal to the sheet, in Cartesian form: lam·dsz = 2(px·dsy − py·dsx). -/
theorem pseudospin_deviation_satisfies_normal_precession_equation (px py lam rr sr sth dsx dsy dsz : ℝ) (hpx : 0 < px) (hpy : 0 < py) (hlam : 0 < lam)
    (err : rr = √(px ^ 2 + py ^ 2)) (esr : sr = px / rr / (cosh rr) ^ 2)
    (esth : sth = (-tanh rr) * py / rr ^ 2 * lam ^ 2 / (lam ^ 2 + 4 * rr ^ 2))
    (edsx : dsx = sr * px / rr - sth * py / rr) (edsy : dsy = sr * py / rr + sth * px / rr)
    (edsz : dsz = 2 * rr * sth / lam) :
    lam * dsz = 2 * (px * dsy - py * dsx) := by
  subst edsz edsy edsx esth esr err
  field_simp
  rw [Real.sq_sqrt (by positivity)]
  ring

end ZoneCentrePhononInGrapheneThe
